import Mathlib

/-!
# Buffer field, interface charge and polarisation of a SrBi₂Ta₂O₉/HfO₂ gate stack: sensitivity to the readings

A metal/SrBi₂Ta₂O₉/HfO₂/silicon stack has uniform planar layers without volume charge: a ferroelectric (thickness df, relative permittivity ef, polarisation P) and a buffer (thickness db, relative permittivity eb, field Eᵢ), with sheet charge −Q between them. No charge crosses the ferroelectric. P and Q start at zero and stay frozen after programming. Charges and capacitances are per unit area; e0 is the vacuum permittivity.

The programming voltage across both layers is vs. The readings are us, the lowering of the flat-band voltage; gs, the gate charge with vs still applied; k1, the layers' series capacitance; and k2, that capacitance with doubled buffer thickness.

Write r = k1/k2 and C_F = e0·ef/df for the ferroelectric's capacitance. Gauss's law and the voltage sum give the premises Eᵢ = (P−Q+C_F·vs)/(e0·(eb+ef·db/df)) and P−Q = C_F·us. The expressions for Eᵢ, Q and P in terms of the readings are taken as given.
-/

open Real

namespace BufferFieldInterfaceChargeAndPolarisation

/-- With P − Q = C_F·us inserted in the buffer field, the buffer displacement e0·eb·Eᵢ equals vs + us times the series capacitance 1/(df/(e0·ef) + db/(e0·eb)) of the two layers. -/
theorem buffer_displacement_eq_series_capacitance_mul_voltage_sum (e0 ef eb df db vs us : ℝ) (he0 : 0 < e0) (hef : 0 < ef) (heb : 0 < eb) (hdf : 0 < df)
    (hdb : 0 < db) (hvs : 0 < vs) (hus : 0 < us) :
    e0 * eb * (e0 * ef * us / df + e0 * ef * vs / df) / (e0 * (eb + ef * db / df)) = (vs + us) / (df / (e0 * ef) + db / (e0 * eb)) := by
  field_simp
  ring

/-- For the inferred buffer field Eᵢ = (r − 1)(vs + us)/db with r = k1/k2 ≠ 1, the relative sensitivity to the series capacitance is k1·∂(ln|Eᵢ|)/∂k1 = r/(r − 1). -/
theorem buffer_field_relative_sensitivity_to_series_capacitance (db vs us k1 k2 : ℝ) (hdb : 0 < db) (hvs : 0 < vs) (hus : 0 < us) (hk1 : 0 < k1)
    (hk2 : 0 < k2) (hne : k1 / k2 - 1 ≠ 0) :
    k1 * deriv (fun k1 ↦ log ((k1 / k2 - 1) * (vs + us) / db)) k1 = k1 / k2 / (k1 / k2 - 1) := by
  have hder : HasDerivAt (fun k1 ↦ log ((k1 / k2 - 1) * (vs + us) / db)) _ k1 :=
    (((((hasDerivAt_id' _).div_const k2).sub_const 1).mul_const (vs + us)).div_const db).log (by positivity)
  rw [hder.deriv]
  field_simp

/-- For the inferred buffer field Eᵢ = (r − 1)(vs + us)/db with r = k1/k2 ≠ 1, the relative sensitivity to the capacitance of the stack with doubled buffer thickness is k2·∂(ln|Eᵢ|)/∂k2 = −r/(r − 1). -/
theorem buffer_field_relative_sensitivity_to_doubled_buffer_capacitance (db vs us k1 k2 : ℝ) (hdb : 0 < db) (hvs : 0 < vs) (hus : 0 < us) (hk1 : 0 < k1)
    (hk2 : 0 < k2) (hne : k1 / k2 - 1 ≠ 0) :
    k2 * deriv (fun k2 ↦ log ((k1 / k2 - 1) * (vs + us) / db)) k2 = (-(k1 / k2)) / (k1 / k2 - 1) := by
  have hder : HasDerivAt (fun k2 ↦ log ((k1 / k2 - 1) * (vs + us) / db)) _ k2 :=
    (((((hasDerivAt_const _ k1).fun_div (hasDerivAt_id' _) (by positivity)).sub_const 1).mul_const (vs + us)).div_const db).log (by positivity)
  rw [hder.deriv]
  field_simp
  ring

/-- For the inferred interface charge Q = gs − k1·(vs + us), the sensitivity to a relative change of the series capacitance is k1·∂Q/∂k1 = −k1·(vs + us), which is minus the buffer displacement. -/
theorem interface_charge_sensitivity_to_series_capacitance (vs us gs k1 : ℝ) (hvs : 0 < vs) (hus : 0 < us) (hgs : 0 < gs) (hk1 : 0 < k1) :
    k1 * deriv (fun k1 ↦ gs - k1 * (vs + us)) k1 = (-k1) * (vs + us) := by
  have hder : HasDerivAt (fun k1 ↦ gs - k1 * (vs + us)) _ k1 :=
    ((hasDerivAt_id' _).mul_const (vs + us)).const_sub gs
  rw [hder.deriv]
  ring

/-- The derivative of the inferred interface charge Q = gs − k1·(vs + us) with respect to the flat-band lowering us is −k1. -/
theorem interface_charge_sensitivity_to_flat_band_lowering (vs us gs k1 : ℝ) (hvs : 0 < vs) (hus : 0 < us) (hgs : 0 < gs) (hk1 : 0 < k1) :
    deriv (fun us ↦ gs - k1 * (vs + us)) us = -k1 := by
  have hder : HasDerivAt (fun us ↦ gs - k1 * (vs + us)) _ us :=
    (((hasDerivAt_id' _).const_add vs).const_mul k1).const_sub gs
  rw [hder.deriv]
  ring

/-- For the inferred polarisation P = gs − k1·(vs + us) + C_F·us, where C_F = 1/(2/k1 − 1/k2) = k1/(2 − r) and r = k1/k2 ≠ 2, the sensitivity to a relative change of k2 is k2·∂P/∂k2 = −r·C_F·us/(2 − r). -/
theorem polarisation_sensitivity_to_doubled_buffer_capacitance (vs us gs k1 k2 : ℝ) (hvs : 0 < vs) (hus : 0 < us) (hgs : 0 < gs) (hk1 : 0 < k1)
    (hk2 : 0 < k2) (hne : 2 / k1 - 1 / k2 ≠ 0) (hne1 : 2 - k1 / k2 ≠ 0) :
    k2 * deriv (fun k2 ↦ gs - k1 * (vs + us) + us / (2 / k1 - 1 / k2)) k2 = (-(k1 / k2)) * (k1 / (2 - k1 / k2)) * us / (2 - k1 / k2) := by
  have hder : HasDerivAt (fun k2 ↦ gs - k1 * (vs + us) + us / (2 / k1 - 1 / k2)) _ k2 :=
    ((hasDerivAt_const _ us).fun_div (((hasDerivAt_const _ 1).fun_div (hasDerivAt_id' _) (by positivity)).const_sub (2 / k1)) hne).const_add (gs - k1 * (vs + us))
  rw [hder.deriv]
  field_simp
  ring

end BufferFieldInterfaceChargeAndPolarisation
